import Mathlib

/-!
# Surface composition of a sputtered binary alloy: steady state and transient

Ions sputter a binary alloy AB of constant density and bulk A fraction a. The partial yields are constants p (for A) and q (for B) times the respective surface atomic fractions; r = p/q, lam = aq + (1−a)p, Ds = a(1−a)(p−q). The steady surface fraction of A is cs; Ya and Yh are the initial and steady total yields.

For the transient, a uniformly mixed surface layer of Ns atoms per area lies on immobile bulk. At fluence ph (ions per area), its A fraction is ct and the total yield is Yt; us, or u as an independent variable, is exp(−lam·ph/Ns). Atom conservation requires Ns·d(ct)/d(ph) = a·Yt − p·ct.

Alternatively, with a constant interdiffusion coefficient D0 at all depths, pr is the steady A fraction at depth x below the surface, which recedes at speed vv.
-/

open Real

namespace SurfaceCompositionOfASputteredBinary

/-- At the surface fraction cs = aq/lam, the fraction of A in the emitted flux equals the bulk fraction a. -/
theorem steady_flux_has_bulk_composition (a p q lam cs : ℝ) (ha : 0 < a) (hp : 0 < p) (hq : 0 < q) (hne : lam ≠ 0)
    (hne1 : p * cs + q * (1 - cs) ≠ 0) (elam : lam = a * q + (1 - a) * p)
    (ecs : cs = a * q / lam) :
    p * cs / (p * cs + q * (1 - cs)) = a := by
  subst ecs elam
  grind

/-- At the surface fraction cs = aq/lam, the surface ratio of A to B is the bulk ratio a/(1−a) times the inverse yield ratio q/p. -/
theorem steady_surface_ratio_eq_bulk_ratio_times_inverse_yield_ratio (a p q lam cs : ℝ) (ha : 0 < a) (hp : 0 < p) (hq : 0 < q) (hne : lam ≠ 0)
    (hne1 : 1 - cs ≠ 0) (hne2 : 1 - a ≠ 0) (elam : lam = a * q + (1 - a) * p)
    (ecs : cs = a * q / lam) :
    cs / (1 - cs) = a / (1 - a) * (q / p) := by
  subst ecs elam
  field_simp
  ring

/-- The steady depletion of A at the surface, a − cs, equals Ds/lam. -/
theorem steady_surface_depletion (a p q Ds lam cs : ℝ) (ha : 0 < a) (hp : 0 < p) (hq : 0 < q) (hne : lam ≠ 0)
    (eDs : Ds = a * (1 - a) * (p - q)) (elam : lam = a * q + (1 - a) * p)
    (ecs : cs = a * q / lam) :
    a - cs = Ds / lam := by
  subst ecs elam eDs
  field_simp
  ring

/-- At fixed yield ratio r, the steady depletion (r−1)a(1−a)/(a + (1−a)r) has the derivative (r−1)(r(1−a)² − a²)/(a + (1−a)r)² with respect to the bulk fraction a. -/
theorem depletion_derivative_in_bulk_fraction (a r : ℝ) (ha : 0 < a) (hr : 0 < r) (hne : a + (1 - a) * r ≠ 0)
    (hne1 : (a + (1 - a) * r) ^ 2 ≠ 0) :
    deriv (fun a ↦ (r - 1) * a * (1 - a) / (a + (1 - a) * r)) a = (r - 1) * (r * (1 - a) ^ 2 - a ^ 2) / (a + (1 - a) * r) ^ 2 := by
  have hder : HasDerivAt (fun a ↦ (r - 1) * a * (1 - a) / (a + (1 - a) * r)) _ a :=
    (((hasDerivAt_id' _).const_mul (r - 1)).fun_mul ((hasDerivAt_id' _).const_sub 1)).fun_div ((hasDerivAt_id' _).fun_add (((hasDerivAt_id' _).const_sub 1).mul_const r)) hne
  rw [hder.deriv]
  ring

/-- The total yield at the steady surface composition is the harmonic mean of p and q, weighted with the bulk fractions. -/
theorem steady_total_yield_is_harmonic_mean (a p q lam cs : ℝ) (ha : 0 < a) (hp : 0 < p) (hq : 0 < q) (hne : lam ≠ 0)
    (hne1 : a / p + (1 - a) / q ≠ 0) (elam : lam = a * q + (1 - a) * p)
    (ecs : cs = a * q / lam) :
    p * cs + q * (1 - cs) = 1 / (a / p + (1 - a) / q) := by
  subst ecs elam
  grind

/-- The initial total yield minus the steady total yield equals a(1−a)(p−q)²/lam. -/
theorem initial_minus_steady_total_yield (a p q Ya lam Yh : ℝ) (ha : 0 < a) (hp : 0 < p) (hq : 0 < q) (hne : lam ≠ 0)
    (eYa : Ya = a * p + (1 - a) * q) (elam : lam = a * q + (1 - a) * p)
    (eYh : Yh = p * q / lam) :
    Ya - Yh = a * (1 - a) * (p - q) ^ 2 / lam := by
  subst eYh elam eYa
  grind

/-- The surface fraction ct = cs + (Ds/lam)·exp(−lam·ph/Ns) satisfies the atom balance of the mixed layer: Ns times its derivative with respect to fluence equals the supply of A per ion, a·Yt, minus the loss per ion, p·ct. -/
theorem exponential_relaxation_satisfies_atom_balance (a p q Ns ph Ds lam cs us ct Yt : ℝ) (ha : 0 < a) (hp : 0 < p) (hq : 0 < q)
    (hNs : 0 < Ns) (hph : 0 < ph) (hne : lam ≠ 0) (hne1 : a * q + (1 - a) * p ≠ 0)
    (eDs : Ds = a * (1 - a) * (p - q)) (elam : lam = a * q + (1 - a) * p)
    (ecs : cs = a * q / lam) (eus : us = exp ((-lam) * ph / Ns))
    (ect : ct = cs + Ds / lam * us) (eYt : Yt = p * ct + q * (1 - ct)) :
    Ns * deriv (fun ph ↦ a * q / (a * q + (1 - a) * p) + a * (1 - a) * (p - q) / (a * q + (1 - a) * p) * exp ((-(a * q + (1 - a) * p)) * ph / Ns)) ph = a * Yt - p * ct := by
  subst eYt ect eus ecs elam eDs
  have hder : HasDerivAt (fun ph ↦ a * q / (a * q + (1 - a) * p) + a * (1 - a) * (p - q) / (a * q + (1 - a) * p) * exp ((-(a * q + (1 - a) * p)) * ph / Ns)) _ ph :=
    ((((hasDerivAt_id' _).const_mul (-(a * q + (1 - a) * p))).div_const Ns).exp.const_mul (a * (1 - a) * (p - q) / (a * q + (1 - a) * p))).const_add (a * q / (a * q + (1 - a) * p))
  rw [hder.deriv]
  field_simp
  ring

/-- The expression Yh·ph + (Ya − Yh)(Ns/lam)(1 − us) for the number of atoms removed per unit area has the total yield Yt as its derivative with respect to fluence. -/
theorem eroded_amount_derivative_eq_total_yield (a p q Ns ph Ds lam cs us ct Yt : ℝ) (ha : 0 < a) (hp : 0 < p) (hq : 0 < q)
    (hNs : 0 < Ns) (hph : 0 < ph) (hne : lam ≠ 0) (hne1 : a * q + (1 - a) * p ≠ 0)
    (eDs : Ds = a * (1 - a) * (p - q)) (elam : lam = a * q + (1 - a) * p)
    (ecs : cs = a * q / lam) (eus : us = exp ((-lam) * ph / Ns))
    (ect : ct = cs + Ds / lam * us) (eYt : Yt = p * ct + q * (1 - ct)) :
    deriv (fun ph ↦ p * q / (a * q + (1 - a) * p) * ph + (a * p + (1 - a) * q - p * q / (a * q + (1 - a) * p)) * (Ns / (a * q + (1 - a) * p)) * (1 - exp ((-(a * q + (1 - a) * p)) * ph / Ns))) ph = Yt := by
  subst eYt ect eus ecs elam eDs
  have hder : HasDerivAt (fun ph ↦ p * q / (a * q + (1 - a) * p) * ph + (a * p + (1 - a) * q - p * q / (a * q + (1 - a) * p)) * (Ns / (a * q + (1 - a) * p)) * (1 - exp ((-(a * q + (1 - a) * p)) * ph / Ns))) _ ph :=
    ((hasDerivAt_id' _).const_mul (p * q / (a * q + (1 - a) * p))).fun_add (((((hasDerivAt_id' _).const_mul (-(a * q + (1 - a) * p))).div_const Ns).exp.const_sub 1).const_mul ((a * p + (1 - a) * q - p * q / (a * q + (1 - a) * p)) * (Ns / (a * q + (1 - a) * p))))
  rw [hder.deriv]
  grind

/-- During the transient, the fraction of A in the emitted flux, p·ct/Yt, minus the bulk fraction a equals Ds·us/(Yh + (Ya − Yh)·us). -/
theorem transient_flux_deviation_from_bulk (a p q Ns ph Ds Ya lam Yh cs us ct Yt : ℝ) (ha : 0 < a) (hp : 0 < p) (hq : 0 < q)
    (hNs : 0 < Ns) (hph : 0 < ph) (hne : lam ≠ 0) (hne1 : Yt ≠ 0)
    (hne2 : Yh + (Ya - Yh) * us ≠ 0) (eDs : Ds = a * (1 - a) * (p - q))
    (eYa : Ya = a * p + (1 - a) * q) (elam : lam = a * q + (1 - a) * p)
    (eYh : Yh = p * q / lam) (ecs : cs = a * q / lam) (eus : us = exp ((-lam) * ph / Ns))
    (ect : ct = cs + Ds / lam * us) (eYt : Yt = p * ct + q * (1 - ct)) :
    p * ct / Yt - a = Ds * us / (Yh + (Ya - Yh) * us) := by
  subst eYt ect eus ecs eYh elam eYa eDs
  grind

/-- The factor u/(Yh + (Ya − Yh)u), which multiplies Ds in the deviation of the flux from the bulk composition, has the derivative Yh/(Yh + (Ya − Yh)u)² with respect to u. -/
theorem flux_deviation_factor_derivative (a u p q Ya lam Yh : ℝ) (ha : 0 < a) (hu : 0 < u) (hp : 0 < p) (hq : 0 < q)
    (hne : lam ≠ 0)
    (hne1 : p * q / (a * q + (1 - a) * p) + (a * p + (1 - a) * q - p * q / (a * q + (1 - a) * p)) * u ≠ 0)
    (hne2 : a * q + (1 - a) * p ≠ 0) (hne3 : (Yh + (Ya - Yh) * u) ^ 2 ≠ 0)
    (eYa : Ya = a * p + (1 - a) * q) (elam : lam = a * q + (1 - a) * p)
    (eYh : Yh = p * q / lam) :
    deriv (fun u ↦ u / (p * q / (a * q + (1 - a) * p) + (a * p + (1 - a) * q - p * q / (a * q + (1 - a) * p)) * u)) u = Yh / (Yh + (Ya - Yh) * u) ^ 2 := by
  subst eYh elam eYa
  have hder : HasDerivAt (fun u ↦ u / (p * q / (a * q + (1 - a) * p) + (a * p + (1 - a) * q - p * q / (a * q + (1 - a) * p)) * u)) _ u :=
    (hasDerivAt_id' _).fun_div (((hasDerivAt_id' _).const_mul (a * p + (1 - a) * q - p * q / (a * q + (1 - a) * p))).const_add (p * q / (a * q + (1 - a) * p))) hne1
  rw [hder.deriv]
  ring

/-- For the profile pr = a − (Ds/lam)·exp(−vv·x/D0), the flux of A in the frame of the surface, counted into the target and divided by the number density, is −vv·pr − D0·d(pr)/dx = −vv·a at every depth x > 0. -/
theorem exponential_depth_profile_carries_constant_flux (a p q x vv D0 Ds lam pr : ℝ) (ha : 0 < a) (hp : 0 < p) (hq : 0 < q) (hx : 0 < x)
    (hvv : 0 < vv) (hD0 : 0 < D0) (hne : lam ≠ 0) (hne1 : a * q + (1 - a) * p ≠ 0)
    (eDs : Ds = a * (1 - a) * (p - q)) (elam : lam = a * q + (1 - a) * p)
    (epr : pr = a - Ds / lam * exp ((-vv) * x / D0)) :
    (-vv) * pr - D0 * deriv (fun x ↦ a - a * (1 - a) * (p - q) / (a * q + (1 - a) * p) * exp ((-vv) * x / D0)) x = (-vv) * a := by
  subst epr elam eDs
  have hder : HasDerivAt (fun x ↦ a - a * (1 - a) * (p - q) / (a * q + (1 - a) * p) * exp ((-vv) * x / D0)) _ x :=
    ((((hasDerivAt_id' _).const_mul (-vv)).div_const D0).exp.const_mul (a * (1 - a) * (p - q) / (a * q + (1 - a) * p))).const_sub a
  rw [hder.deriv]
  field_simp
  ring

end SurfaceCompositionOfASputteredBinary
